import Mathlib

/-!
# Nuclear energy-loss straggling: screening and mass dependence

An ion of mass m1 crosses a thin layer, making independent, classical, elastic collisions with free atoms of mass m2 at rest. Straggling is the variance of its energy loss to nuclei. For the Coulomb potential k/r, this Rutherford variance is m1²/(m1 + m2)² times a mass-independent factor.

The screened potential is k(1/r − 1/a) for r < a and zero beyond. The reduced energy is z = aE_c/k, with E_c the centre-of-mass energy, and Az = 4z(z + 1). Further, s is the impact parameter divided by a, and t the energy transfer divided by its maximum. Taken as given are the centre-of-mass deflection 2(χ − arcsin s), with sin χ = (1 + 2zs²)/√(1 + Az·s²) and cos χ = 2zs√(1 − s²)/√(1 + Az·s²), and s² = (1 − t)/(1 + Az·t). G(z, t) is the variance from transfers up to t, divided by the Rutherford variance.
-/

open Real

namespace NuclearEnergyLossStragglingScreeningAnd

/-- The squared numerators of sin χ and cos χ, namely (1 + 2zs²)² and 4z²s²(1 − s²), add up to their common squared denominator 1 + Az·s². -/
theorem deflection_angle_sine_cosine_normalization (z s Az : ℝ) (hz : 0 < z) (hs : 0 < s) (eAz : Az = 4 * z * (z + 1)) :
    (1 + 2 * z * s ^ 2) ^ 2 + 4 * z ^ 2 * s ^ 2 * (1 - s ^ 2) = 1 + Az * s ^ 2 := by
  subst eAz
  ring

/-- For s² = (1 − t)/(1 + Az·t), the derivative −d(s²)/dt equals (1 + Az)/(1 + Az·t)². This is the screened differential cross-section dσ/dt in units of πa². -/
theorem screened_cross_section_per_energy_transfer (z t Az : ℝ) (hz : 0 < z) (ht : 0 < t) (eAz : Az = 4 * z * (z + 1)) :
    -deriv (fun t ↦ (1 - t) / (1 + 4 * z * (z + 1) * t)) t = (1 + Az) / (1 + Az * t) ^ 2 := by
  subst eAz
  have hder : HasDerivAt (fun t ↦ (1 - t) / (1 + 4 * z * (z + 1) * t)) _ t :=
    ((hasDerivAt_id' _).const_sub 1).fun_div (((hasDerivAt_id' _).const_mul (4 * z * (z + 1))).const_add 1) (by positivity)
  rw [hder.deriv]
  ring

/-- The expression G(z, t) = (4z²(1 + Az)/Az³)·[Az·t − 2 ln(1 + Az·t) + Az·t/(1 + Az·t)] has the derivative 4z²(1 + Az)t²/(1 + Az·t)² with respect to t. This is 4z²t² times the screened differential cross-section in units of πa². -/
theorem partial_variance_derivative_is_weighted_cross_section (z t Az : ℝ) (hz : 0 < z) (ht : 0 < t) (eAz : Az = 4 * z * (z + 1)) :
    deriv (fun t ↦ 4 * z ^ 2 * (1 + 4 * z * (z + 1)) / (4 * z * (z + 1)) ^ 3 * (4 * z * (z + 1) * t - 2 * log (1 + 4 * z * (z + 1) * t) + 4 * z * (z + 1) * t / (1 + 4 * z * (z + 1) * t))) t = 4 * z ^ 2 * (1 + Az) * t ^ 2 / (1 + Az * t) ^ 2 := by
  subst eAz
  have hder : HasDerivAt (fun t ↦ 4 * z ^ 2 * (1 + 4 * z * (z + 1)) / (4 * z * (z + 1)) ^ 3 * (4 * z * (z + 1) * t - 2 * log (1 + 4 * z * (z + 1) * t) + 4 * z * (z + 1) * t / (1 + 4 * z * (z + 1) * t))) _ t :=
    ((((hasDerivAt_id' _).const_mul (4 * z * (z + 1))).fun_sub (((((hasDerivAt_id' _).const_mul (4 * z * (z + 1))).const_add 1).log (by positivity)).const_mul 2)).fun_add (((hasDerivAt_id' _).const_mul (4 * z * (z + 1))).fun_div (((hasDerivAt_id' _).const_mul (4 * z * (z + 1))).const_add 1) (by positivity))).const_mul (4 * z ^ 2 * (1 + 4 * z * (z + 1)) / (4 * z * (z + 1)) ^ 3)
  rw [hder.deriv]
  field_simp
  ring

/-- At t = 1, where all collisions are counted, the expression for G(z, t) equals the screening factor (z/(z + 1))·[1 + 2/Az − 2(1 + Az) ln(1 + Az)/Az²]. -/
theorem screening_factor_for_all_collisions (z Az : ℝ) (hz : 0 < z) (eAz : Az = 4 * z * (z + 1)) :
    4 * z ^ 2 * (1 + 4 * z * (z + 1)) / (4 * z * (z + 1)) ^ 3 * (4 * z * (z + 1) * 1 - 2 * log (1 + 4 * z * (z + 1) * 1) + 4 * z * (z + 1) * 1 / (1 + 4 * z * (z + 1) * 1)) = z / (z + 1) * (1 + 2 / Az - 2 * (1 + Az) * log (1 + Az) / Az ^ 2) := by
  subst eAz
  field_simp
  ring

/-- The logarithmic derivative of the Rutherford variance's mass factor m1²/(m1 + m2)² with respect to ln m1, at fixed target mass, is 2·m2/(m1 + m2). -/
theorem rutherford_variance_sensitivity_to_ion_mass (m1 m2 : ℝ) (hm1 : 0 < m1) (hm2 : 0 < m2) :
    m1 * deriv (fun m1 ↦ log (m1 ^ 2 / (m1 + m2) ^ 2)) m1 = 2 * m2 / (m1 + m2) := by
  have hder : HasDerivAt (fun m1 ↦ log (m1 ^ 2 / (m1 + m2) ^ 2)) _ m1 :=
    (((hasDerivAt_id' _).fun_pow 2).fun_div (((hasDerivAt_id' _).add_const m2).fun_pow 2) (by positivity)).log (by positivity)
  rw [hder.deriv]
  field_simp
  ring

/-- The logarithmic derivative of the Rutherford variance's mass factor m1²/(m1 + m2)² with respect to ln m2, at fixed ion mass, is −2·m2/(m1 + m2). -/
theorem rutherford_variance_sensitivity_to_target_mass (m1 m2 : ℝ) (hm1 : 0 < m1) (hm2 : 0 < m2) :
    m2 * deriv (fun m2 ↦ log (m1 ^ 2 / (m1 + m2) ^ 2)) m2 = (-2) * m2 / (m1 + m2) := by
  have hder : HasDerivAt (fun m2 ↦ log (m1 ^ 2 / (m1 + m2) ^ 2)) _ m2 :=
    ((hasDerivAt_const _ (m1 ^ 2)).fun_div (((hasDerivAt_id' _).const_add m1).fun_pow 2) (by positivity)).log (by positivity)
  rw [hder.deriv]
  field_simp
  ring

end NuclearEnergyLossStragglingScreeningAnd
